import Mathlib

/-!
# Heat conduction from a point source and evaporative loss at a hot metal face

An electron beam heats the flat face of a metal charge. Conduction is steady, with uniform thermal conductivity k. Heat enters at one point of the otherwise insulated face, and r is the distance from that point. In a half-space, the entering power Q gives the temperature rise Q/(2πkr) above the distant metal. In a hemisphere of radius w, the curved wall passes to cooling water a heat flux equal to g times the wall's temperature rise above the water.

For evaporation, t is the Boltzmann constant times the absolute temperature and D is the constant vaporisation enthalpy per atom. The vapour is a monatomic ideal gas, the condensed volume is neglected, every vapour atom striking the metal sticks, and evaporated atoms escape without collisions. Up to a constant factor, the evaporative heat flux is exp(−D/t)/√t · (D − t/2), and fe is the value of this expression at t.
-/

open Real

namespace HeatConductionFromAPointSource

/-- For the temperature rise Q/(2πkr) in a half-space, the heat conducted outward through the hemisphere of radius r equals the power Q. -/
theorem point_source_power_through_hemisphere (r k Q : ℝ) (hr : 0 < r) (hk : 0 < k) (hQ : 0 < Q) :
    (-k) * deriv (fun r ↦ Q / (2 * π * k * r)) r * 2 * π * r ^ 2 = Q := by
  have hder : HasDerivAt (fun r ↦ Q / (2 * π * k * r)) _ r :=
    (hasDerivAt_const _ Q).fun_div ((hasDerivAt_id' _).const_mul (2 * π * k)) (by positivity)
  rw [hder.deriv]
  field_simp
  ring

/-- The temperature rise per unit power, (1/r − 1/w)/(2πk) + 1/(2πw²g), satisfies the cooling condition at the curved wall. The conductive heat flux at r = w equals g times the rise there. -/
theorem hemisphere_rise_satisfies_wall_condition (w k g : ℝ) (hw : 0 < w) (hk : 0 < k) (hg : 0 < g) :
    (-k) * deriv (fun r ↦ (1 / r - 1 / w) / (2 * π * k) + 1 / (2 * π * w ^ 2 * g)) w = g * ((1 / w - 1 / w) / (2 * π * k) + 1 / (2 * π * w ^ 2 * g)) := by
  have hder : HasDerivAt (fun r ↦ (1 / r - 1 / w) / (2 * π * k) + 1 / (2 * π * w ^ 2 * g)) _ w :=
    ((((hasDerivAt_const _ 1).fun_div (hasDerivAt_id' _) (by positivity)).sub_const (1 / w)).div_const (2 * π * k)).add_const (1 / (2 * π * w ^ 2 * g))
  rw [hder.deriv]
  field_simp
  ring

/-- The logarithmic derivative of the evaporative heat flux with respect to ln t is y/2 − 1/y, where y = 2D/t − 1, provided that the flux and y are nonzero. -/
theorem evaporative_heat_flux_log_derivative (t D fe : ℝ) (ht : 0 < t) (hD : 0 < D) (hne : fe ≠ 0) (hne1 : 2 * D / t - 1 ≠ 0)
    (efe : fe = exp ((-D) / t) / √t * (D - t / 2)) :
    t * deriv (fun t ↦ exp ((-D) / t) / √t * (D - t / 2)) t / fe = (2 * D / t - 1) / 2 - 1 / (2 * D / t - 1) := by
  subst efe
  have hder : HasDerivAt (fun t ↦ exp ((-D) / t) / √t * (D - t / 2)) _ t :=
    (((hasDerivAt_const _ (-D)).fun_div (hasDerivAt_id' _) (by positivity)).exp.fun_div ((hasDerivAt_id' _).sqrt (by positivity)) (by positivity)).fun_mul (((hasDerivAt_id' _).div_const 2).const_sub D)
  rw [hder.deriv]
  field_simp
  rw [Real.sq_sqrt (by positivity)]
  ring

end HeatConductionFromAPointSource
